import Mathlib

/-!
# Stress in a growing silicide film and bending of its wafer

A planar silicide film grows on a wafer by quasi-steady diffusion at constant temperature. Strains are small and tension is positive. At time t its thickness is √(2wt), where w is the product of diffusivity, concentration difference across the film and silicide volume added per atom.

Each layer, bonded to an effectively rigid substrate, forms with in-plane stress sa and flows at constant volume with Newtonian viscosity eta. For relaxation, t is the layer's age, Ma the silicide's biaxial modulus and τ = 6·eta/Ma the relaxation time. The film's force per width is proportional to Dawson's integral D(x) = exp(−x²)∫₀ˣexp(u²)du, where x is the thickness divided by that grown in time τ.

For bending, Ma is instead the wafer's biaxial modulus, Hs its thickness and fw the total force per width of thin films on one face. Linear plate theory gives midplane strain −fw/(Ma·Hs) and curvature 6·fw/(Ma·Hs²).
-/

open Real

namespace StressInAGrowingSilicideFilm

/-- For positive t and w, the thickness h = √(2wt) grows at the rate dh/dt = w/h. -/
theorem parabolic_growth_rate_is_inverse_to_thickness (t w : ℝ) (ht : 0 < t) (hw : 0 < w) :
    deriv (fun t ↦ √(2 * w * t)) t = w / √(2 * w * t) := by
  have hder : HasDerivAt (fun t ↦ √(2 * w * t)) _ t :=
    ((hasDerivAt_id' _).const_mul (2 * w)).sqrt (by positivity)
  rw [hder.deriv]
  ring

/-- For a layer with stress σ = sa·exp(−t/τ), τ = 6·eta/Ma, and positive t, Ma, eta and sa, the elastic strain rate (dσ/dt)/Ma is minus the viscous strain rate. The latter is the in-plane deviatoric stress (1 − 2/3)σ divided by 2·eta. -/
theorem exponential_stress_balances_elastic_and_viscous_strain_rates (t Ma eta sa : ℝ) (ht : 0 < t) (hMa : 0 < Ma) (heta : 0 < eta) (hsa : 0 < sa) :
    deriv (fun t ↦ sa * exp ((-t) / (6 * eta / Ma))) t / Ma = (-(1 - 2 / 3)) * sa * exp ((-t) / (6 * eta / Ma)) / (2 * eta) := by
  have hder : HasDerivAt (fun t ↦ sa * exp ((-t) / (6 * eta / Ma))) _ t :=
    ((hasDerivAt_id' _).fun_neg.div_const (6 * eta / Ma)).exp.const_mul sa
  rw [hder.deriv]
  field_simp
  ring

/-- For x > 0, the function exp(x²)/(2x), the denominator when 2x·D(x) is written as a quotient with numerator ∫₀ˣexp(u²)du, has the derivative exp(x²)·(1 − 1/(2x²)). -/
theorem derivative_of_exp_sq_div_two_x (x : ℝ) (hx : 0 < x) :
    deriv (fun x ↦ exp (x ^ 2) / (2 * x)) x = exp (x ^ 2) * (1 - 1 / (2 * x ^ 2)) := by
  have hder : HasDerivAt (fun x ↦ exp (x ^ 2) / (2 * x)) _ x :=
    ((hasDerivAt_id' _).fun_pow 2).exp.fun_div ((hasDerivAt_id' _).const_mul 2) (by positivity)
  rw [hder.deriv]
  field_simp
  ring

/-- For positive Ma, Hs and fw, the strain of the coated face, that is, the midplane strain minus the Stoney curvature times Hs/2, equals −4·fw/(Ma·Hs). -/
theorem strain_of_coated_wafer_face (Ma Hs fw : ℝ) (hMa : 0 < Ma) (hHs : 0 < Hs) (hfw : 0 < fw) :
    (-fw) / (Ma * Hs) - 6 * fw * (Hs / 2) / (Ma * Hs ^ 2) = (-4) * fw / (Ma * Hs) := by
  field_simp
  ring

end StressInAGrowingSilicideFilm
